import Mathlib

/-!
# Vacancy–polaron attraction in the reduction of ceria–zirconia

Reduction of a ceria–zirconia fluorite releases O₂ and leaves doubly charged oxygen vacancies and electron polarons on Ce sites. A vacancy and a polaron on neighbouring sites have the molar energy −em relative to separated defects; other defect interactions are zero. The excess free energy is taken to second order in the defect concentrations.

Per formula unit, d is the amount of oxygen removed by reduction and xc the number of Ce sites. Hr and Sr are the standard reaction enthalpy and entropy per mole of O removed, taken as constant, and Rg is the gas constant. The variable w is 1/T in partial_enthalpy_of_reduction and 1/(Rg·T) elsewhere; f = exp(em/(Rg·T)) − 1. A is the fraction of cation sites with fixed, singly charged acceptors, giving A/2 + d vacancies and 2d polarons; without acceptors, A = 0.
-/

open Real

namespace VacancyPolaronAttractionInTheReduction

/-- For the isotherm with the contact term, −Rg/2 times the derivative of ln p(O₂) with respect to 1/T at fixed d is Hr − 16·d·em·exp(em/(Rg·T)). This is the partial enthalpy of reduction per mole of O removed. -/
theorem partial_enthalpy_of_reduction (d xc em Hr Sr Rg w : ℝ) (hd : 0 < d) (hxc : 0 < xc) (hem : 0 < em) (hHr : 0 < Hr)
    (hSr : 0 < Sr) (hRg : 0 < Rg) (hw : 0 < w) :
    (-(Rg / 2)) * deriv (fun w ↦ 2 * ((-Hr) * w / Rg + Sr / Rg + log ((2 - d) * (xc - 2 * d) ^ 2 / (4 * d ^ 3)) + 16 * d * (exp (em * w / Rg) - 1))) w = Hr - 16 * d * em * exp (em * w / Rg) := by
  have hder : HasDerivAt (fun w ↦ 2 * ((-Hr) * w / Rg + Sr / Rg + log ((2 - d) * (xc - 2 * d) ^ 2 / (4 * d ^ 3)) + 16 * d * (exp (em * w / Rg) - 1))) _ w :=
    ((((((hasDerivAt_id' _).const_mul (-Hr)).div_const Rg).add_const (Sr / Rg)).add_const (log ((2 - d) * (xc - 2 * d) ^ 2 / (4 * d ^ 3)))).fun_add (((((hasDerivAt_id' _).const_mul em).div_const Rg).exp.sub_const 1).const_mul (16 * d))).const_mul 2
  rw [hder.deriv]
  field_simp
  ring

/-- Without acceptors, the derivative of the excess free energy divided by Rg·T, −8·d²·f, with respect to 1/(Rg·T) at fixed d is −8·d²·em·exp(em/(Rg·T)). This is the excess energy per mole of formula units. -/
theorem excess_energy_from_excess_free_energy (d em w : ℝ) (hd : 0 < d) (hem : 0 < em) (hw : 0 < w) :
    deriv (fun w ↦ (-8) * d ^ 2 * (exp (em * w) - 1)) w = (-8) * d ^ 2 * em * exp (em * w) := by
  have hder : HasDerivAt (fun w ↦ (-8) * d ^ 2 * (exp (em * w) - 1)) _ w :=
    (((hasDerivAt_id' _).const_mul em).exp.sub_const 1).const_mul ((-8) * d ^ 2)
  rw [hder.deriv]
  ring

/-- With acceptors, the derivative of the excess free energy divided by Rg·T, −4·f·(A/2 + d)·2d, with respect to d is −4·A·f at d = 0. -/
theorem doped_excess_free_energy_slope_at_zero_reduction (f A : ℝ) (hf : 0 < f) (hA : 0 < A) :
    deriv (fun d ↦ (-4) * f * (A / 2 + d) * (2 * d)) 0 = (-4) * A * f := by
  have hder : HasDerivAt (fun d ↦ (-4) * f * (A / 2 + d) * (2 * d)) _ 0 :=
    (((hasDerivAt_id' _).const_add (A / 2)).const_mul ((-4) * f)).fun_mul ((hasDerivAt_id' _).const_mul 2)
  rw [hder.deriv]
  ring

/-- The factor exp(2·A·f), by which the attraction multiplies the small extent of reduction in the acceptor-doped limit, has the derivative 2·f with respect to A at A = 0. -/
theorem reduction_factor_slope_at_zero_doping (f : ℝ) (hf : 0 < f) :
    deriv (fun A ↦ exp (2 * A * f)) 0 = 2 * f := by
  have hder : HasDerivAt (fun A ↦ exp (2 * A * f)) _ 0 :=
    (((hasDerivAt_id' _).const_mul 2).mul_const f).exp
  rw [hder.deriv]
  norm_num

/-- With acceptors, the derivative of the vacancy–polaron contact energy with respect to d at d = 0 is −4·A·em·exp(em/(Rg·T)). This is the shift of the partial enthalpy of reduction in the limit of vanishing reduction. -/
theorem doped_enthalpy_shift_at_zero_reduction (A em w : ℝ) (hA : 0 < A) (hem : 0 < em) (hw : 0 < w) :
    deriv (fun d ↦ (-4) * em * exp (em * w) * (A / 2 + d) * (2 * d)) 0 = (-4) * A * em * exp (em * w) := by
  have hder : HasDerivAt (fun d ↦ (-4) * em * exp (em * w) * (A / 2 + d) * (2 * d)) _ 0 :=
    (((hasDerivAt_id' _).const_add (A / 2)).const_mul ((-4) * em * exp (em * w))).fun_mul ((hasDerivAt_id' _).const_mul 2)
  rw [hder.deriv]
  ring

end VacancyPolaronAttractionInTheReduction
